import Mathlib

/-!
# Temperature profile and series resistance of a cooled two-layer wall

Heat flows steadily from a junction plane through two plane layers to a coolant, with uniform flux qq (power per area), adiabatic sides and no internal sources. The first layer has thickness tA and constant conductivity kA, the second tC and kC. The interface between them has resistance rA per unit area (m² K/W), and hS is the heat transfer coefficient at the cooled face. All are positive. The premises are Fourier's law, an interface temperature drop qq·rA, and qq = hS × (temperature rise at the cooled face).

In each layer, x is the distance from that layer's own junction-side face. The theorems check these profiles of temperature rise above the coolant:

first layer: θ₁(x) = qq·((tA − x)/kA + tC/kC + rA + 1/hS),
second layer: θ₂(x) = qq·((tC − x)/kC + 1/hS).

rhoS = tA/kA + rA + tC/kC + 1/hS is the total resistance of unit area.
-/

open Real

namespace TemperatureProfileAndSeriesResistanceOf

/-- For the first layer's profile, the Fourier heat flux −kA·dθ₁/dx equals qq at every x > 0. -/
theorem first_layer_fourier_flux_eq_applied_flux (x tA tC kA kC rA hS qq : ℝ) (hx : 0 < x) (htA : 0 < tA) (htC : 0 < tC) (hkA : 0 < kA)
    (hkC : 0 < kC) (hrA : 0 < rA) (hhS : 0 < hS) (hqq : 0 < qq) :
    (-kA) * deriv (fun x ↦ qq * ((tA - x) / kA + tC / kC + rA + 1 / hS)) x = qq := by
  have hder : HasDerivAt (fun x ↦ qq * ((tA - x) / kA + tC / kC + rA + 1 / hS)) _ x :=
    ((((((hasDerivAt_id' _).const_sub tA).div_const kA).add_const (tC / kC)).add_const rA).add_const (1 / hS)).const_mul qq
  rw [hder.deriv]
  field_simp

/-- For the second layer's profile, the Fourier heat flux −kC·dθ₂/dx equals qq at every x > 0. -/
theorem second_layer_fourier_flux_eq_applied_flux (x tC kC hS qq : ℝ) (hx : 0 < x) (htC : 0 < tC) (hkC : 0 < kC) (hhS : 0 < hS)
    (hqq : 0 < qq) :
    (-kC) * deriv (fun x ↦ qq * ((tC - x) / kC + 1 / hS)) x = qq := by
  have hder : HasDerivAt (fun x ↦ qq * ((tC - x) / kC + 1 / hS)) _ x :=
    ((((hasDerivAt_id' _).const_sub tC).div_const kC).add_const (1 / hS)).const_mul qq
  rw [hder.deriv]
  field_simp

/-- The temperature drop across the interface, θ₁(tA) − θ₂(0), equals qq·rA. -/
theorem interface_drop_eq_flux_mul_interface_resistance (tA tC kA kC rA hS qq : ℝ) (htA : 0 < tA) (htC : 0 < tC) (hkA : 0 < kA) (hkC : 0 < kC)
    (hrA : 0 < rA) (hhS : 0 < hS) (hqq : 0 < qq) :
    qq * ((tA - tA) / kA + tC / kC + rA + 1 / hS) - qq * ((tC - 0) / kC + 1 / hS) = qq * rA := by
  ring

/-- At the cooled face, the flux passed to the coolant, hS·θ₂(tC), equals qq. -/
theorem cooled_face_convective_flux_eq_applied_flux (tC kC hS qq : ℝ) (htC : 0 < tC) (hkC : 0 < kC) (hhS : 0 < hS) (hqq : 0 < qq) :
    hS * (qq * ((tC - tC) / kC + 1 / hS)) = qq := by
  field_simp
  ring

/-- The temperature rise at the junction plane, θ₁(0), equals qq·rhoS, where rhoS is the sum of the unit-area resistances of the two layers, the interface and the convection to the coolant. -/
theorem junction_rise_eq_flux_mul_series_resistance (tA tC kA kC rA hS qq rhoS : ℝ) (htA : 0 < tA) (htC : 0 < tC) (hkA : 0 < kA)
    (hkC : 0 < kC) (hrA : 0 < rA) (hhS : 0 < hS) (hqq : 0 < qq)
    (erhoS : rhoS = tA / kA + rA + tC / kC + 1 / hS) :
    qq * ((tA - 0) / kA + tC / kC + rA + 1 / hS) = qq * rhoS := by
  subst erhoS
  ring

end TemperatureProfileAndSeriesResistanceOf
